import Mathlib

/-!
# Cubic piezoresistance coefficients from (111) and (001) values

A homogeneous film with full cubic symmetry m3̄m carries current along a channel in its surface, which is free of traction. The relative change of resistivity Δ is taken to first order in the stress σ, at fixed temperature and without a magnetic field. In the cube axes, p11 and p12 are the coefficients of σ₁₁ and σ₂₂ in Δ₁₁, and p44 is defined by Δ₂₃ = p44 · σ₂₃, without a factor of 2. For a channel in the (111) surface, gL is the coefficient of the resistivity change along the channel for normal stress along it, and gT the one for in-plane normal stress across it. Their expressions in p11, p12 and p44 are premises here. The sum p11 + p12 is the value that the longitudinal and transverse coefficients add up to on a (001) surface.
-/

open Real

namespace CubicPiezoresistanceCoefficientsFromAndValues

/-- The shear piezoresistance coefficient p44 equals twice the longitudinal coefficient on (111) minus the (001) sum p11 + p12. -/
theorem shear_coefficient_from_longitudinal_111_and_sum_001 (p11 p12 p44 gL : ℝ) (egL : gL = (p11 + p12 + p44) / 2) :
    2 * gL - (p11 + p12) = p44 := by
  subst egL
  ring

/-- The piezoresistance coefficient p12 equals half of the following: the longitudinal coefficient on (111) plus three times the transverse one, minus the (001) sum p11 + p12. -/
theorem p12_from_111_coefficients_and_sum_001 (p11 p12 p44 gL gT : ℝ) (egL : gL = (p11 + p12 + p44) / 2)
    (egT : gT = (p11 + 5 * p12 - p44) / 6) :
    (gL + 3 * gT - (p11 + p12)) / 2 = p12 := by
  subst egT egL
  ring

end CubicPiezoresistanceCoefficientsFromAndValues
